import Mathlib

/-!
# Sensitivities of the equilibrium thickness of a fluorinated skin on alumina

Alumina in HF and water vapour at fixed temperature carries an AlF₃ skin. The model free energy per area at thickness h is cs·x·h + Bs·exp(−h/Ls), with x = ln(ps/pcs). Here ps is the water pressure, pcs its value at bulk oxide–fluoride coexistence, cs·x the conversion cost per fluoride volume, Bs the free energy per area gained from a thick skin, and Ls the length over which this gain builds up. The equilibrium thickness, taken as given, is hp = Ls·ln(Bs/(Ls·cs·x)) for 0 < x < Bs/(cs·Ls). Multiplying the HF pressure by lam multiplies pcs by lam². The value of x giving thickness t is xs. Three readings at rising water pressures have x = z, z+xa, z+xa+xb, so xa and xb are the steps in ln ps. Their thicknesses h₁, h₂, h₃ define R = (h₁−h₂)/(h₂−h₃).
-/

open Real

namespace SensitivitiesOfTheEquilibriumThicknessOf

/-- For the ratio of thickness differences R = ln(x₂/x₁)/ln(x₃/x₂), with x₁ = z, x₂ = z + xa and x₃ = z + xa + xb, the derivative of ln R with respect to z at fixed xa and xb is −(1/x₁ − 1/x₂)/ln(x₂/x₁) + (1/x₂ − 1/x₃)/ln(x₃/x₂). -/
theorem deriv_log_thickness_difference_ratio (z xa xb : ℝ) (hz : 0 < z) (hxa : 0 < xa) (hxb : 0 < xb)
    (hne : log ((xa + xb + z) / (xa + z)) ≠ 0) (hne1 : log ((xa + z) / z) ≠ 0) :
    deriv (fun z ↦ log (log ((xa + z) / z) / log ((xa + xb + z) / (xa + z)))) z = (-(1 / z - 1 / (xa + z))) / log ((xa + z) / z) + (1 / (xa + z) - 1 / (xa + xb + z)) / log ((xa + xb + z) / (xa + z)) := by
  have hder : HasDerivAt (fun z ↦ log (log ((xa + z) / z) / log ((xa + xb + z) / (xa + z)))) _ z :=
    (((((hasDerivAt_id' _).const_add xa).fun_div (hasDerivAt_id' _) (by positivity)).log (by positivity)).fun_div ((((hasDerivAt_id' _).const_add (xa + xb)).fun_div ((hasDerivAt_id' _).const_add xa) (by positivity)).log (by positivity)) hne).log (by positivity)
  rw [hder.deriv]
  field_simp
  ring

/-- When the HF pressure is scaled by lam, so that the coexistence pressure becomes pcs·lam², the derivative of the equilibrium thickness with respect to lam at lam = 1 is 2·Ls/ln(ps/pcs). -/
theorem thickness_sensitivity_to_hf_pressure (Bs Ls cs pcs ps : ℝ) (hBs : 0 < Bs) (hLs : 0 < Ls) (hcs : 0 < cs) (hpcs : 0 < pcs)
    (hps : 0 < ps) (hne : Ls * cs * log (ps / (pcs * 1 ^ 2)) ≠ 0) (hne1 : log (ps / pcs) ≠ 0) :
    deriv (fun lam ↦ Ls * log (Bs / (Ls * cs * log (ps / (pcs * lam ^ 2))))) 1 = 2 * Ls / log (ps / pcs) := by
  have hder : HasDerivAt (fun lam ↦ Ls * log (Bs / (Ls * cs * log (ps / (pcs * lam ^ 2))))) _ 1 :=
    (((hasDerivAt_const _ Bs).fun_div ((((hasDerivAt_const _ ps).fun_div (((hasDerivAt_id' _).fun_pow 2).const_mul pcs) (by positivity)).log (by positivity)).const_mul (Ls * cs)) (by positivity)).log (by positivity)).const_mul Ls
  rw [hder.deriv]
  field_simp
  ring

/-- At fixed Bs, cs and pressures, Ls times the derivative of the equilibrium thickness hp with respect to Ls equals hp − Ls. -/
theorem thickness_sensitivity_to_buildup_length (Bs Ls cs pcs ps hp : ℝ) (hBs : 0 < Bs) (hLs : 0 < Ls) (hcs : 0 < cs) (hpcs : 0 < pcs)
    (hps : 0 < ps) (hne : Ls * cs * log (ps / pcs) ≠ 0)
    (ehp : hp = Ls * log (Bs / (Ls * cs * log (ps / pcs)))) :
    Ls * deriv (fun Ls ↦ Ls * log (Bs / (Ls * cs * log (ps / pcs)))) Ls = hp - Ls := by
  subst ehp
  have hder : HasDerivAt (fun Ls ↦ Ls * log (Bs / (Ls * cs * log (ps / pcs)))) _ Ls :=
    (hasDerivAt_id' _).fun_mul (((hasDerivAt_const _ Bs).fun_div (((hasDerivAt_id' _).mul_const cs).mul_const (log (ps / pcs))) hne).log (by positivity))
  rw [hder.deriv]
  grind

/-- At fixed Bs, Ls, cs and water pressure, pcs times the derivative of the equilibrium thickness with respect to the coexistence pressure pcs equals Ls/ln(ps/pcs). -/
theorem thickness_sensitivity_to_coexistence_pressure (Bs Ls cs pcs ps : ℝ) (hBs : 0 < Bs) (hLs : 0 < Ls) (hcs : 0 < cs) (hpcs : 0 < pcs)
    (hps : 0 < ps) (hne : Ls * cs * log (ps / pcs) ≠ 0) (hne1 : log (ps / pcs) ≠ 0) :
    pcs * deriv (fun pcs ↦ Ls * log (Bs / (Ls * cs * log (ps / pcs)))) pcs = Ls / log (ps / pcs) := by
  have hder : HasDerivAt (fun pcs ↦ Ls * log (Bs / (Ls * cs * log (ps / pcs)))) _ pcs :=
    (((hasDerivAt_const _ Bs).fun_div ((((hasDerivAt_const _ ps).fun_div (hasDerivAt_id' _) (by positivity)).log (by positivity)).const_mul (Ls * cs)) hne).log (by positivity)).const_mul Ls
  rw [hder.deriv]
  field_simp
  ring

/-- Let xs = Bs/(cs·Ls)·exp(−t/Ls) be the value of ln(ps/pcs) required for a skin of thickness t. At fixed t, Bs and cs, Ls times the derivative of xs with respect to Ls equals xs·(t/Ls − 1). -/
theorem log_pressure_setting_sensitivity_to_buildup_length (t Bs Ls cs xs : ℝ) (ht : 0 < t) (hBs : 0 < Bs) (hLs : 0 < Ls) (hcs : 0 < cs)
    (exs : xs = Bs / (cs * Ls) * exp ((-t) / Ls)) :
    Ls * deriv (fun Ls ↦ Bs / (cs * Ls) * exp ((-t) / Ls)) Ls = xs * (t / Ls - 1) := by
  subst exs
  have hder : HasDerivAt (fun Ls ↦ Bs / (cs * Ls) * exp ((-t) / Ls)) _ Ls :=
    ((hasDerivAt_const _ Bs).fun_div ((hasDerivAt_id' _).const_mul cs) (by positivity)).fun_mul ((hasDerivAt_const _ (-t)).fun_div (hasDerivAt_id' _) (by positivity)).exp
  rw [hder.deriv]
  field_simp
  ring

end SensitivitiesOfTheEquilibriumThicknessOf
